import Mathlib

/-!
# Breakdown time and limiting epitaxial thickness from a critical roughness

A film grows from a flat surface at constant rate Rs (thickness per time). Atoms of volume Os arrive randomly and independently; surface diffusion adds −Ks∇⁴z to ∂z/∂t, where z is the height fluctuation and t the time. The root-mean-square roughness w then obeys w⁴ = Os²Rs²t/(32πKs), obtained by integrating (1 − exp(−us²))/us² over us = q²√(2Ks·t), with q the wavenumber. Crystalline growth is assumed to fail when w reaches ws, at the breakdown time tcs and limiting thickness hs = Rs·tcs; their formulas enter as hypotheses. The factor lam scales either all lengths (while pp scales all times) or Ks and Rs together. With bb = 1/(k_B·T) at temperature T, Ks is proportional to bb·exp(−bb·Ed), assuming constant surface stiffness and a constant activation energy Ed for the product of diffusion coefficient and mobile-atom density. All variables in the theorems are positive.
-/

open Real

namespace BreakdownTimeAndLimitingEpitaxialThickness

/-- For us > 0, the derivative of −(1 − exp(−us²))/us with respect to us equals the roughness integrand (1 − exp(−us²))/us² minus 2·exp(−us²). -/
theorem deriv_of_roughness_integral_boundary_term (us : ℝ) (hus : 0 < us) :
    deriv (fun us ↦ (-(1 - exp (-us ^ 2))) / us) us = (1 - exp (-us ^ 2)) / us ^ 2 - 2 * exp (-us ^ 2) := by
  have hder : HasDerivAt (fun us ↦ (-(1 - exp (-us ^ 2))) / us) _ us :=
    (((hasDerivAt_id' _).fun_pow 2).fun_neg.exp.const_sub 1).fun_neg.fun_div (hasDerivAt_id' _) (by positivity)
  rw [hder.deriv]
  field_simp
  ring

/-- When lengths are scaled by lam and times by pp, so that Ks, ws, Os and Rs are multiplied by lam⁴/pp, lam, lam³ and lam/pp, the breakdown time 32π·Ks·ws⁴/(Os²·Rs²) is multiplied by pp. It thus scales as a time. -/
theorem breakdown_time_scales_as_time (Ks Os Rs ws lam pp tcs : ℝ) (hKs : 0 < Ks) (hOs : 0 < Os) (hRs : 0 < Rs) (hws : 0 < ws)
    (hlam : 0 < lam) (hpp : 0 < pp) (etcs : tcs = 32 * π * Ks * ws ^ 4 / (Os ^ 2 * Rs ^ 2)) :
    32 * π * (Ks * lam ^ 4 / pp) * (ws * lam) ^ 4 / ((Os * lam ^ 3) ^ 2 * (Rs * lam / pp) ^ 2) = pp * tcs := by
  subst etcs
  field_simp

/-- When lengths are scaled by lam and times by pp, the limiting thickness 32π·Ks·ws⁴/(Os²·Rs) is multiplied by lam. It thus scales as a length. -/
theorem limiting_thickness_scales_as_length (Ks Os Rs ws lam pp hs : ℝ) (hKs : 0 < Ks) (hOs : 0 < Os) (hRs : 0 < Rs) (hws : 0 < ws)
    (hlam : 0 < lam) (hpp : 0 < pp) (ehs : hs = 32 * π * Ks * ws ^ 4 / (Os ^ 2 * Rs)) :
    32 * π * (Ks * lam ^ 4 / pp) * (ws * lam) ^ 4 / ((Os * lam ^ 3) ^ 2 * (Rs * lam / pp)) = lam * hs := by
  subst ehs
  field_simp

/-- Multiplying the smoothing coefficient Ks and the growth rate Rs by the same factor lam, at fixed Os and ws, divides the breakdown time by lam. -/
theorem breakdown_time_inverse_under_joint_scaling_of_smoothing_and_rate (Ks Os Rs ws lam tcs : ℝ) (hKs : 0 < Ks) (hOs : 0 < Os) (hRs : 0 < Rs) (hws : 0 < ws)
    (hlam : 0 < lam) (etcs : tcs = 32 * π * Ks * ws ^ 4 / (Os ^ 2 * Rs ^ 2)) :
    32 * π * (lam * Ks) * ws ^ 4 / (Os ^ 2 * (lam * Rs) ^ 2) = tcs / lam := by
  subst etcs
  field_simp

/-- Multiplying the smoothing coefficient Ks and the growth rate Rs by the same factor lam, at fixed Os and ws, leaves the limiting thickness unchanged. -/
theorem limiting_thickness_invariant_under_joint_scaling_of_smoothing_and_rate (Ks Os Rs ws lam hs : ℝ) (hKs : 0 < Ks) (hOs : 0 < Os) (hRs : 0 < Rs) (hws : 0 < ws)
    (hlam : 0 < lam) (ehs : hs = 32 * π * Ks * ws ^ 4 / (Os ^ 2 * Rs)) :
    32 * π * (lam * Ks) * ws ^ 4 / (Os ^ 2 * (lam * Rs)) = hs := by
  subst ehs
  field_simp

/-- The temperature factor bb·exp(−bb·Ed) of the smoothing coefficient has the activation energy Ed − 1/bb, that is Ed − k_B·T. The activation energy is minus the derivative of the logarithm with respect to bb. -/
theorem activation_energy_of_smoothing_coefficient (bb Ed : ℝ) (hbb : 0 < bb) (hEd : 0 < Ed) :
    -deriv (fun bb ↦ log (bb * exp ((-bb) * Ed))) bb = Ed - 1 / bb := by
  have hder : HasDerivAt (fun bb ↦ log (bb * exp ((-bb) * Ed))) _ bb :=
    ((hasDerivAt_id' _).fun_mul ((hasDerivAt_id' _).fun_neg.mul_const Ed).exp).log (by positivity)
  rw [hder.deriv]
  field_simp
  ring

end BreakdownTimeAndLimitingEpitaxialThickness
